import Mathlib

/-!
# Radiation-induced charge in an oxide: thickness exponent and trap filling

Radiation creates electron–hole pairs in a planar oxide between a gate and silicon. Escaped holes drift to the silicon side, where some are trapped and shift the flat-band voltage.

For ultraviolet light absorbed from the gate side, z is the absorption coefficient times the oxide thickness. With constant escape and trapping fractions, the size of the shift is proportional to the thickness times 1 − exp(−z). The derivative of its logarithm with respect to the logarithm of the thickness is the thickness exponent s = 1 + z/(exp z − 1). The numerator of ds/dz, over (exp z − 1)², is exp z − 1 − z·exp z.

For trap filling, Nts is the number of hole traps per area, all empty at first, and nh the number of holes per area that have arrived. An arriving hole is trapped with probability ft times the fraction of traps still empty. Trapped holes stay trapped.
-/

open Real

namespace RadiationInducedChargeInAnOxide

/-- For positive z, the numerator exp z − 1 − z·exp z of the slope of the thickness exponent has the derivative −z·exp z with respect to z. -/
theorem deriv_thickness_exponent_slope_numerator (z : ℝ) (hz : 0 < z) :
    deriv (fun z ↦ exp z - 1 - z * exp z) z = (-z) * exp z := by
  have hder : HasDerivAt (fun z ↦ exp z - 1 - z * exp z) _ z :=
    ((hasDerivAt_id' _).exp.sub_const 1).fun_sub ((hasDerivAt_id' _).fun_mul (hasDerivAt_id' _).exp)
  rw [hder.deriv]
  ring

/-- If the trapped holes per area are Nts·(1 − exp(−ft·nh/Nts)), their derivative with respect to the arrived holes per area nh is ft times the fraction of traps still empty. -/
theorem trapped_holes_satisfy_filling_rate_equation (ft nh Nts : ℝ) (hft : 0 < ft) (hnh : 0 < nh) (hNts : 0 < Nts) :
    deriv (fun nh ↦ Nts * (1 - exp ((-ft) * nh / Nts))) nh = ft * (1 - (1 - exp ((-ft) * nh / Nts))) := by
  have hder : HasDerivAt (fun nh ↦ Nts * (1 - exp ((-ft) * nh / Nts))) _ nh :=
    ((((hasDerivAt_id' _).const_mul (-ft)).div_const Nts).exp.const_sub 1).const_mul Nts
  rw [hder.deriv]
  field_simp
  ring

end RadiationInducedChargeInAnOxide
